import Mathlib

/-!
# Hartmann-damped convection in a melt: velocity profile and sensitivities of the inferred conductivity and viscosity

A melt convects steadily between rigid insulating plates at heights ±hs (also ±ha) in a vertical magnetic field Bs, with temperature gradient Gs along the horizontal coordinate xs. The flow is parallel and Boussinesq, without slip, net flux or net current; induced magnetic fields are neglected. z is height above the midplane, rhs density, gs gravitational acceleration, bs thermal expansion coefficient, sgs electrical conductivity, mus dynamic viscosity, Cs the midplane pressure gradient along xs. usy is the velocity along xs, Ssy the core shear rate, dsy the boundary-layer thickness. Speeds va, at core height za, and vb, at distance la below the upper plate, give strong-field estimates siga, mua, da of conductivity, viscosity and layer thickness, through ra = za·vb/(ha·va), qa = 1−la/ha−ra and La = −ln(qa). ws is a scale factor or, in the last theorem, wall distance over layer thickness.
-/

open Real

namespace HartmannDampedConvectionInAMelt

/-- For the hydrostatic pressure −rhs·gs·(z − bs·(Gs·xs·z + z⁴/4)) + Cs·xs, which belongs to the particular vertical temperature profile z³, the derivative with respect to xs at a height z > 0 is rhs·gs·bs·Gs·z + Cs. -/
theorem horizontal_pressure_gradient_for_cubic_temperature_profile (z xs rhs gs bs Gs Cs : ℝ) (hz : 0 < z) (hxs : 0 < xs) (hrhs : 0 < rhs) (hgs : 0 < gs)
    (hbs : 0 < bs) (hGs : 0 < Gs) (hCs : 0 < Cs) :
    deriv (fun xs ↦ (-rhs) * gs * (z - bs * (Gs * xs * z + z ^ 4 / 4)) + Cs * xs) xs = rhs * gs * bs * Gs * z + Cs := by
  have hder : HasDerivAt (fun xs ↦ (-rhs) * gs * (z - bs * (Gs * xs * z + z ^ 4 / 4)) + Cs * xs) _ xs :=
    (((((((hasDerivAt_id' _).const_mul Gs).mul_const z).add_const (z ^ 4 / 4)).const_mul bs).const_sub z).const_mul ((-rhs) * gs)).fun_add ((hasDerivAt_id' _).const_mul Cs)
  rw [hder.deriv]
  ring

/-- The velocity profile S·(hs·sinh(z/δ)/sinh(hs/δ) − z), with S = rhs·gs·bs·Gs/(sgs·Bs²) and δ = √(mus/sgs)/Bs, is zero at the upper plate z = hs. -/
theorem velocity_profile_vanishes_at_upper_plate (hs Bs sgs mus rhs gs bs Gs : ℝ) (hhs : 0 < hs) (hBs : 0 < Bs) (hsgs : 0 < sgs)
    (hmus : 0 < mus) (hrhs : 0 < rhs) (hgs : 0 < gs) (hbs : 0 < bs) (hGs : 0 < Gs) :
    rhs * gs * bs * Gs / (sgs * Bs ^ 2) * (hs * sinh (hs / (√(mus / sgs) / Bs)) / sinh (hs / (√(mus / sgs) / Bs)) - hs) = 0 := by
  field_simp
  ring

/-- The inferred conductivity siga = rhs·gs·bs·Gs·za/(Bs²·va) satisfies Gs·(∂siga/∂Gs)/siga = 1. That is, the derivative of ln siga with respect to ln Gs is 1. -/
theorem conductivity_relative_sensitivity_to_temperature_gradient_eq_one (Bs rhs gs bs Gs za va siga : ℝ) (hBs : 0 < Bs) (hrhs : 0 < rhs) (hgs : 0 < gs)
    (hbs : 0 < bs) (hGs : 0 < Gs) (hza : 0 < za) (hva : 0 < va)
    (esiga : siga = rhs * gs * bs * Gs * za / (Bs ^ 2 * va)) :
    Gs * deriv (fun Gs ↦ rhs * gs * bs * Gs * za / (Bs ^ 2 * va)) Gs / siga = 1 := by
  subst esiga
  have hder : HasDerivAt (fun Gs ↦ rhs * gs * bs * Gs * za / (Bs ^ 2 * va)) _ Gs :=
    (((hasDerivAt_id' _).const_mul (rhs * gs * bs)).mul_const za).div_const (Bs ^ 2 * va)
  rw [hder.deriv]
  field_simp

/-- At fixed measured speed va, the inferred conductivity satisfies Bs·(∂siga/∂Bs)/siga = −2. That is, the derivative of ln siga with respect to ln Bs is −2. -/
theorem conductivity_relative_sensitivity_to_field_eq_neg_two (Bs rhs gs bs Gs za va siga : ℝ) (hBs : 0 < Bs) (hrhs : 0 < rhs) (hgs : 0 < gs)
    (hbs : 0 < bs) (hGs : 0 < Gs) (hza : 0 < za) (hva : 0 < va)
    (esiga : siga = rhs * gs * bs * Gs * za / (Bs ^ 2 * va)) :
    Bs * deriv (fun Bs ↦ rhs * gs * bs * Gs * za / (Bs ^ 2 * va)) Bs / siga = -2 := by
  subst esiga
  have hder : HasDerivAt (fun Bs ↦ rhs * gs * bs * Gs * za / (Bs ^ 2 * va)) _ Bs :=
    (hasDerivAt_const _ (rhs * gs * bs * Gs * za)).fun_div (((hasDerivAt_id' _).fun_pow 2).mul_const va) (by positivity)
  rw [hder.deriv]
  field_simp
  ring

/-- The inferred conductivity satisfies va·(∂siga/∂va)/siga = −1. That is, the derivative of ln siga with respect to ln va is −1. -/
theorem conductivity_relative_sensitivity_to_core_speed_eq_neg_one (Bs rhs gs bs Gs za va siga : ℝ) (hBs : 0 < Bs) (hrhs : 0 < rhs) (hgs : 0 < gs)
    (hbs : 0 < bs) (hGs : 0 < Gs) (hza : 0 < za) (hva : 0 < va)
    (esiga : siga = rhs * gs * bs * Gs * za / (Bs ^ 2 * va)) :
    va * deriv (fun va ↦ rhs * gs * bs * Gs * za / (Bs ^ 2 * va)) va / siga = -1 := by
  subst esiga
  have hder : HasDerivAt (fun va ↦ rhs * gs * bs * Gs * za / (Bs ^ 2 * va)) _ va :=
    (hasDerivAt_const _ (rhs * gs * bs * Gs * za)).fun_div ((hasDerivAt_id' _).const_mul (Bs ^ 2)) (by positivity)
  rw [hder.deriv]
  field_simp
  ring

/-- The inferred viscosity mua = siga·Bs²·da², with da = la/La and La ≠ 0, satisfies Gs·(∂mua/∂Gs)/mua = 1 when the other readings are held fixed. That is, the derivative of ln mua with respect to ln Gs is 1. -/
theorem viscosity_relative_sensitivity_to_temperature_gradient_eq_one (Bs rhs gs bs Gs ha za va vb la ra qa La da siga mua : ℝ) (hBs : 0 < Bs) (hrhs : 0 < rhs)
    (hgs : 0 < gs) (hbs : 0 < bs) (hGs : 0 < Gs) (hha : 0 < ha) (hza : 0 < za) (hva : 0 < va)
    (hvb : 0 < vb) (hla : 0 < la) (hne : La ≠ 0) (hne1 : mua ≠ 0)
    (hne2 : -log (1 - la / ha - za * vb / (ha * va)) ≠ 0) (era : ra = za * vb / (ha * va))
    (eqa : qa = 1 - la / ha - ra) (eLa : La = -log qa) (eda : da = la / La)
    (esiga : siga = rhs * gs * bs * Gs * za / (Bs ^ 2 * va))
    (emua : mua = siga * Bs ^ 2 * da ^ 2) :
    Gs * deriv (fun Gs ↦ rhs * gs * bs * Gs * za / (Bs ^ 2 * va) * Bs ^ 2 * (la / (-log (1 - la / ha - za * vb / (ha * va)))) ^ 2) Gs / mua = 1 := by
  subst emua esiga eda eLa eqa era
  have hder : HasDerivAt (fun Gs ↦ rhs * gs * bs * Gs * za / (Bs ^ 2 * va) * Bs ^ 2 * (la / (-log (1 - la / ha - za * vb / (ha * va)))) ^ 2) _ Gs :=
    (((((hasDerivAt_id' _).const_mul (rhs * gs * bs)).mul_const za).div_const (Bs ^ 2 * va)).mul_const (Bs ^ 2)).mul_const ((la / (-log (1 - la / ha - za * vb / (ha * va)))) ^ 2)
  rw [hder.deriv]
  grind

/-- The inferred viscosity, written in terms of the readings, has derivative zero with respect to the field Bs when the other readings are held fixed and ln(1 − la/ha − za·vb/(ha·va)) ≠ 0. -/
theorem inferred_viscosity_has_zero_derivative_in_field (Bs rhs gs bs Gs ha za va vb la : ℝ) (hBs : 0 < Bs) (hrhs : 0 < rhs) (hgs : 0 < gs)
    (hbs : 0 < bs) (hGs : 0 < Gs) (hha : 0 < ha) (hza : 0 < za) (hva : 0 < va) (hvb : 0 < vb)
    (hla : 0 < la) (hne : -log (1 - la / ha - za * vb / (ha * va)) ≠ 0) :
    deriv (fun Bs ↦ rhs * gs * bs * Gs * za / (Bs ^ 2 * va) * Bs ^ 2 * (la / (-log (1 - la / ha - za * vb / (ha * va)))) ^ 2) Bs = 0 := by
  have hder : HasDerivAt (fun Bs ↦ rhs * gs * bs * Gs * za / (Bs ^ 2 * va) * Bs ^ 2 * (la / (-log (1 - la / ha - za * vb / (ha * va)))) ^ 2) _ Bs :=
    (((hasDerivAt_const _ (rhs * gs * bs * Gs * za)).fun_div (((hasDerivAt_id' _).fun_pow 2).mul_const va) (by positivity)).fun_mul ((hasDerivAt_id' _).fun_pow 2)).mul_const ((la / (-log (1 - la / ha - za * vb / (ha * va)))) ^ 2)
  rw [hder.deriv]
  field_simp
  ring

/-- For a positive ratio ws of wall distance to layer thickness, the derivative of ws·exp(−ws) with respect to ws is (1 − ws)·exp(−ws). -/
theorem derivative_of_probe_position_factor (ws : ℝ) (hws : 0 < ws) :
    deriv (fun ws ↦ ws * exp (-ws)) ws = (1 - ws) * exp (-ws) := by
  have hder : HasDerivAt (fun ws ↦ ws * exp (-ws)) _ ws :=
    (hasDerivAt_id' _).fun_mul (hasDerivAt_id' _).fun_neg.exp
  rw [hder.deriv]
  ring

end HartmannDampedConvectionInAMelt
